import Mathlib

/-!
# Time to a fixed plastic strain in a strained layer with preset dislocation loops

A strained SiGe layer on Si(001) relaxes at constant temperature T through dislocation half-loops. Each loop has two arms gliding unhindered at constant speed v, laying down a misfit segment from zero length; segments are shared equally between two perpendicular directions. With nn preset loops per unit area and a constant nucleation rate J per unit area, the plastic strain at time t is bb·v·(nn·t + J·t²/2), where bb is the in-plane edge component of the Burgers vector.

With y = 1/(k_B·T), the speed is v = vv·exp(−qv·y), with prefactor vv and glide activation energy qv. The rate J is a prefactor, here zero, times exp(−qn·y), with nucleation activation energy qn. The target plastic strain is ee, and tAs is the time to reach it. The parameters vv, bb, nn, ee, qv, qn are positive and independent of temperature.
-/

open Real

namespace TimeToAFixedPlasticStrain

/-- With preset loops and no nucleation, the plastic strain equals the target ee at the time tAs = ee/(nn·v·bb), where v = vv·exp(−qv·y) is the glide speed. -/
theorem preset_loops_reach_target_strain (vv bb nn ee qn qv y tAs : ℝ) (hvv : 0 < vv) (hbb : 0 < bb) (hnn : 0 < nn) (hee : 0 < ee)
    (hqn : 0 < qn) (hqv : 0 < qv) (hy : 0 < y)
    (etAs : tAs = ee / (nn * vv * exp ((-qv) * y) * bb)) :
    bb * vv * exp ((-qv) * y) * (nn * tAs + 0 * exp ((-qn) * y) * tAs ^ 2 / 2) = ee := by
  subst etAs
  field_simp
  ring

/-- With preset loops alone, the apparent activation energy, the derivative of the logarithm of the time ee/(nn·v·bb) with respect to y = 1/(k_B·T) at fixed target strain, equals the glide activation energy qv. -/
theorem preset_loops_apparent_activation_energy_eq_glide_barrier (vv bb nn ee qv y : ℝ) (hvv : 0 < vv) (hbb : 0 < bb) (hnn : 0 < nn) (hee : 0 < ee)
    (hqv : 0 < qv) (hy : 0 < y) :
    deriv (fun y ↦ log (ee / (nn * vv * exp ((-qv) * y) * bb))) y = qv := by
  have hder : HasDerivAt (fun y ↦ log (ee / (nn * vv * exp ((-qv) * y) * bb))) _ y :=
    ((hasDerivAt_const _ ee).fun_div ((((hasDerivAt_id' _).const_mul (-qv)).exp.const_mul (nn * vv)).mul_const bb) (by positivity)).log (by positivity)
  rw [hder.deriv]
  field_simp
  ring

end TimeToAFixedPlasticStrain
